import Mathlib

/-!
# Ion-activated film growth: steady response and relaxation after a step

A film grows from a plasma that delivers ions and radicals. Ions open growth sites on the covered part of the surface only; radicals attach to open sites only, and each attachment closes one site. Open sites are spread uniformly, sites open and close in no other way, and no film is removed.

Here p is the ion flux times the number of sites an ion opens on a fully covered surface, and q is the radical flux times the probability that a radical attaches when it strikes an open site. In steady state the open fraction of the sites is p/(p + q), and the growth flux, the attached radicals per area and time, is p·q/(p + q). A step at time zero multiplies p by f and q by g. The number of growth sites per area is n, the time since the step is t, and the open fraction at time t is tht.
-/

open Real

namespace IonActivatedFilmGrowthSteadyResponse

/-- The logarithmic sensitivity of the steady growth flux to p, at fixed q, equals the covered fraction of the sites. -/
theorem log_sensitivity_of_growth_flux_to_ion_term_eq_covered_fraction (p q : ℝ) (hp : 0 < p) (hq : 0 < q) :
    p * deriv (fun p ↦ log (p * q / (p + q))) p = 1 - p / (p + q) := by
  have hder : HasDerivAt (fun p ↦ log (p * q / (p + q))) _ p :=
    (((hasDerivAt_id' _).mul_const q).fun_div ((hasDerivAt_id' _).add_const q) (by positivity)).log (by positivity)
  rw [hder.deriv]
  field_simp

/-- When p is multiplied by f and q by g, the ratio of the old steady growth flux to the new one is the old covered fraction divided by f plus the old open fraction divided by g. -/
theorem old_to_new_growth_flux_ratio (p q f g : ℝ) (hp : 0 < p) (hq : 0 < q) (hf : 0 < f) (hg : 0 < g) :
    p * q / (p + q) / (f * p * g * q / (f * p + g * q)) = (1 - p / (p + q)) / f + p / (p + q) / g := by
  field_simp
  ring

/-- An open fraction that approaches its new steady value exponentially, with time constant n/(f·p + g·q), satisfies the site balance after the step: n times its time derivative equals the rate of site opening minus the rate of site closing. -/
theorem exponential_open_fraction_satisfies_site_balance (p q f g n t tht : ℝ) (hp : 0 < p) (hq : 0 < q) (hf : 0 < f) (hg : 0 < g) (hn : 0 < n)
    (ht : 0 < t)
    (etht : tht = f * p / (f * p + g * q) + (p / (p + q) - f * p / (f * p + g * q)) * exp ((-(f * p + g * q)) * t / n)) :
    n * deriv (fun t ↦ f * p / (f * p + g * q) + (p / (p + q) - f * p / (f * p + g * q)) * exp ((-(f * p + g * q)) * t / n)) t = f * p * (1 - tht) - g * q * tht := by
  subst etht
  have hder : HasDerivAt (fun t ↦ f * p / (f * p + g * q) + (p / (p + q) - f * p / (f * p + g * q)) * exp ((-(f * p + g * q)) * t / n)) _ t :=
    ((((hasDerivAt_id' _).const_mul (-(f * p + g * q))).div_const n).exp.const_mul (p / (p + q) - f * p / (f * p + g * q))).const_add (f * p / (f * p + g * q))
  rw [hder.deriv]
  field_simp
  ring

/-- At time zero, the exponential expression for the open fraction equals the steady open fraction from before the step. -/
theorem exponential_open_fraction_starts_at_old_steady_value (p q f g n : ℝ) (hp : 0 < p) (hq : 0 < q) (hf : 0 < f) (hg : 0 < g) (hn : 0 < n) :
    f * p / (f * p + g * q) + (p / (p + q) - f * p / (f * p + g * q)) * exp ((-(f * p + g * q)) * 0 / n) = p / (p + q) := by
  norm_num

end IonActivatedFilmGrowthSteadyResponse
